import Mathlib

/-!
# Carrier diffusion across a field-free layer with surface and bulk recombination

Minority carriers released at the back surface of a field-free layer of thickness d diffuse in one dimension with uniform coefficient D. They recombine in the bulk (lifetime τ) and at the back surface (velocity S). Those that reach the far edge are collected.

Here x is depth divided by d (back surface 0, far edge 1), sg = Sd/D is the surface loss, lm = d²/(Dτ) the bulk loss, and k = √lm.

Two model results are taken as given. Under steady injection at x = 0, the carrier density, in units of injected flux times d/D, is n(x) = sinh(k(1−x))/(k·cosh(k) + sg·sinh(k)). Without surface recombination, the collected fraction is 1/cosh(√lm), and the collected carriers' mean arrival time, in units of d²/D, is the derivative of ln(cosh(√lm)) with respect to lm.
-/

open Real

namespace CarrierDiffusionAcrossAFieldFree

/-- For positive k and sg, the profile n satisfies −n′(0) + sg·n(0) = 1. At the back surface, the diffusion flux into the layer and the surface recombination flux add up to the unit injected flux. -/
theorem back_surface_flux_balance (k sg : ℝ) (hk : 0 < k) (hsg : 0 < sg) :
    (-deriv (fun x ↦ sinh (k * (1 - x)) / (k * cosh k + sg * sinh k)) 0) + sg * (sinh (k * (1 - 0)) / (k * cosh k + sg * sinh k)) = 1 := by
  have hder : HasDerivAt (fun x ↦ sinh (k * (1 - x)) / (k * cosh k + sg * sinh k)) _ 0 :=
    (((hasDerivAt_id' _).const_sub 1).const_mul k).sinh.div_const (k * cosh k + sg * sinh k)
  rw [hder.deriv]
  field_simp
  ring

/-- For positive bulk loss lm, the derivative with respect to lm of ln(cosh(√lm)), the logarithm of the inverse collected fraction without surface recombination, equals tanh(√lm)/(2√lm). -/
theorem deriv_log_inverse_collected_fraction (lm : ℝ) (hlm : 0 < lm) :
    deriv (fun lm ↦ log (cosh (√lm))) lm = tanh (√lm) / (2 * √lm) := by
  have hder : HasDerivAt (fun lm ↦ log (cosh (√lm))) _ lm :=
    ((hasDerivAt_id' _).sqrt (by positivity)).cosh.log (by positivity)
  rw [hder.deriv]
  rw [Real.tanh_eq_sinh_div_cosh]
  field_simp

end CarrierDiffusionAcrossAFieldFree
